import Mathlib

/-!
# A Dirac electron inside a uniformly charged nucleus: potential, density weight and s₁/₂ density slope

An electron obeys the Dirac equation around a uniformly charged spherical nucleus of charge Ze and radius Rs. With zs = Ze²/(4πε₀), its potential energy V at distance r is −zs·(3−r²/Rs²)/(2·Rs) inside and −zs/r outside. The energy shift with nuclear size involves the electron density averaged over x = r/Rs, from 0 to 1, with weight w = (15/2)x²(1−x²); n labels the moment ∫w·x²ⁿdx.

For an s₁/₂ state, gv and fv are the upper and lower radial components at x, and the density is proportional to gv²+fv². Inside the nucleus they obey d(gv)/dx = (2·ls+uv)·fv and d(fv)/dx = −uv·gv−2·fv/x. Here ls = m·c·Rs/ħ, with electron mass m, and uv = (E−Vₑ−V)·Rs/(ħc), where E is the energy excluding rest energy and Vₑ is the remaining potential energy, assumed constant inside the nucleus.
-/

open Real

namespace ADiracElectronInsideAUniformly

/-- At the nuclear surface r = Rs, the interior expression for the potential energy equals the exterior Coulomb value −zs/Rs. -/
theorem potential_energy_matches_at_nuclear_surface (Rs zs : ℝ) (hRs : 0 < Rs) (hzs : 0 < zs) :
    (-zs) * (3 - Rs ^ 2 / Rs ^ 2) / (2 * Rs) = (-zs) / Rs := by
  field_simp
  ring

/-- At fixed r, the derivative of the interior expression for the potential energy with respect to the nuclear radius Rs is 3·zs·(1−r²/Rs²)/(2·Rs²). -/
theorem interior_potential_derivative_with_respect_to_nuclear_radius (r Rs zs : ℝ) (hr : 0 < r) (hRs : 0 < Rs) (hzs : 0 < zs) :
    deriv (fun Rs ↦ (-zs) * (3 - r ^ 2 / Rs ^ 2) / (2 * Rs)) Rs = 3 * zs * (1 - r ^ 2 / Rs ^ 2) / (2 * Rs ^ 2) := by
  have hder : HasDerivAt (fun Rs ↦ (-zs) * (3 - r ^ 2 / Rs ^ 2) / (2 * Rs)) _ Rs :=
    ((((hasDerivAt_const _ (r ^ 2)).fun_div ((hasDerivAt_id' _).fun_pow 2) (by positivity)).const_sub 3).const_mul (-zs)).fun_div ((hasDerivAt_id' _).const_mul 2) (by positivity)
  rw [hder.deriv]
  field_simp
  ring

/-- For n > 0, the expression (15/2)·(1/(2n+3) − 1/(2n+5)) for the moment of x²ⁿ under the weight w equals 15/((2n+3)(2n+5)). -/
theorem weight_moment_fractions_combine (n : ℝ) (hn : 0 < n) :
    15 / 2 * (1 / (2 * n + 3) - 1 / (2 * n + 5)) = 15 / ((2 * n + 3) * (2 * n + 5)) := by
  field_simp
  ring

/-- When the s₁/₂ radial Dirac expressions (2·ls+uv)·fv for d(gv)/dx and −uv·gv−2·fv/x for d(fv)/dx are inserted in 2·gv·d(gv)/dx + 2·fv·d(fv)/dx, the slope of gv²+fv², the terms in uv cancel. What remains is 4·ls·gv·fv − 4·fv²/x. -/
theorem potential_terms_cancel_in_s_half_density_slope (x ls gv fv uv : ℝ) (hx : 0 < x) :
    2 * gv * (2 * ls + uv) * fv + 2 * fv * ((-uv) * gv - 2 * fv / x) = 4 * ls * gv * fv - 4 * fv ^ 2 / x := by
  ring

end ADiracElectronInsideAUniformly
